import Mathlib

/-!
# Escape of a redepositing etch product from a deep hole

An etch step releases aluminium chloride molecules from the alumina-lined side wall of a narrow cylindrical hole of depth L. The molecules collide only with the walls, and their motion along the axis is treated as diffusion with coefficient D. They redeposit on the side wall at a constant rate k per mobile molecule. The mouth, at depth 0, is a perfect sink, and the floor, at depth L, is inert.

The decay length is lam = √(D/k). Depth is the variable y, and densities are steady numbers of mobile molecules per unit length of the hole. Two kinds of release occur: q molecules per unit time at the single depth x, or S molecules per unit time and unit depth, uniformly along the side wall.
-/

open Real

namespace EscapeOfARedepositingEtchProduct

/-- For release at the single depth x, the density expressions for the mouth side and the floor side have the same value at x. -/
theorem densities_agree_at_release_depth (x L lam q D : ℝ) (hx : 0 < x) (hL : 0 < L) (hlam : 0 < lam) (hq : 0 < q) (hD : 0 < D) :
    q * lam / D * (cosh ((L - x) / lam) / cosh (L / lam)) * sinh (x / lam) = q * lam / D * sinh (x / lam) * cosh ((L - x) / lam) / cosh (L / lam) := by
  ring

/-- For release at the single depth x, the floor-side density expression has zero derivative with respect to depth at the floor. -/
theorem density_gradient_zero_at_floor (x L lam q D : ℝ) (hx : 0 < x) (hL : 0 < L) (hlam : 0 < lam) (hq : 0 < q) (hD : 0 < D) :
    deriv (fun y ↦ q * lam / D * sinh (x / lam) * cosh ((L - y) / lam) / cosh (L / lam)) L = 0 := by
  have hder : HasDerivAt (fun y ↦ q * lam / D * sinh (x / lam) * cosh ((L - y) / lam) / cosh (L / lam)) _ L :=
    ((((hasDerivAt_id' _).const_sub L).div_const lam).cosh.const_mul (q * lam / D * sinh (x / lam))).div_const (cosh (L / lam))
  rw [hder.deriv]
  norm_num

/-- For the given density profile under uniform release, the diffusive current out of the mouth divided by the total release rate S·L equals tanh(L/lam)/(L/lam). -/
theorem escape_fraction_for_uniform_release (L lam D S : ℝ) (hL : 0 < L) (hlam : 0 < lam) (hD : 0 < D) (hS : 0 < S) :
    D * deriv (fun y ↦ S * lam ^ 2 / D * (1 - cosh ((L - y) / lam) / cosh (L / lam))) 0 / (S * L) = tanh (L / lam) / (L / lam) := by
  have hder : HasDerivAt (fun y ↦ S * lam ^ 2 / D * (1 - cosh ((L - y) / lam) / cosh (L / lam))) _ 0 :=
    (((((hasDerivAt_id' _).const_sub L).div_const lam).cosh.div_const (cosh (L / lam))).const_sub 1).const_mul (S * lam ^ 2 / D)
  rw [hder.deriv]
  simp only [Real.sinh_eq, Real.cosh_eq, Real.tanh_eq_sinh_div_cosh]
  field_simp
  ring

end EscapeOfARedepositingEtchProduct
